import Mathlib

/-!
# Excess resistivity of two scattering mechanisms in a two-group metal

Electrons in a metal are scattered by two mechanisms whose rates add. en is the energy above the chemical potential and th the thermal energy k_B·T.

Two states have equilibrium occupations p and q, changed by lam·p(1 − p)·a and lam·q(1 − q)·b. W is the transition rate from the first to the second; detailed balance fixes the reverse rate.

Two electron groups carry the current, the first with share s. For mechanism i = 1, 2 alone, the resistivity is the minimum over s of pai·s² − 2·pci·s(1 − s) + pbi·(1 − s)², and zi is the coefficient of s² after expansion. For both mechanisms together these quadratic forms add.

A factor conc multiplies the rates of mechanism 2; xn is z1, and xb is z2 at conc = 1.
-/

open Real

namespace ExcessResistivityOfTwoScatteringMechanisms

/-- The negative derivative of the Fermi function f = 1/(exp(en/th) + 1) with respect to the energy en equals f(1 − f)/th. -/
theorem neg_deriv_fermi_function (en th : ℝ) (hen : 0 < en) (hth : 0 < th) :
    -deriv (fun en ↦ 1 / (exp (en / th) + 1)) en = 1 / (exp (en / th) + 1) * (1 - 1 / (exp (en / th) + 1)) / th := by
  have hder : HasDerivAt (fun en ↦ 1 / (exp (en / th) + 1)) _ en :=
    (hasDerivAt_const _ 1).fun_div (((hasDerivAt_id' _).div_const th).exp.add_const 1) (by positivity)
  rw [hder.deriv]
  field_simp
  ring

/-- The derivative with respect to lam, at lam = 0, of the net loss rate from the first state to the second is p(1 − q)·W·(a − b). -/
theorem deriv_net_loss_between_two_states (p q W a b : ℝ) (hp : 0 < p) (hq : 0 < q) (hW : 0 < W) (hne : q * (1 - p) ≠ 0) :
    deriv (fun lam ↦ (p + lam * p * (1 - p) * a) * (1 - q - lam * q * (1 - q) * b) * W - (q + lam * q * (1 - q) * b) * (1 - p - lam * p * (1 - p) * a) * W * p * (1 - q) / (q * (1 - p))) 0 = p * (1 - q) * W * (a - b) := by
  have hder : HasDerivAt (fun lam ↦ (p + lam * p * (1 - p) * a) * (1 - q - lam * q * (1 - q) * b) * W - (q + lam * q * (1 - q) * b) * (1 - p - lam * p * (1 - p) * a) * W * p * (1 - q) / (q * (1 - p))) _ 0 :=
    (((((((hasDerivAt_id' _).mul_const p).mul_const (1 - p)).mul_const a).const_add p).fun_mul (((((hasDerivAt_id' _).mul_const q).mul_const (1 - q)).mul_const b).const_sub (1 - q))).mul_const W).fun_sub ((((((((((hasDerivAt_id' _).mul_const q).mul_const (1 - q)).mul_const b).const_add q).fun_mul (((((hasDerivAt_id' _).mul_const p).mul_const (1 - p)).mul_const a).const_sub (1 - p))).mul_const W).mul_const p).mul_const (1 - q)).div_const (q * (1 - p)))
  rw [hder.deriv]
  grind

/-- The resistivity formula for both mechanisms together, minus those for each alone, equals z1·z2/(z1 + z2) times the squared difference of the current shares (pb1 + pc1)/z1 and (pb2 + pc2)/z2. -/
theorem excess_resistivity_eq_share_difference_sq (pa1 pb1 pc1 pa2 pb2 pc2 z1 z2 : ℝ) (hpa1 : 0 < pa1) (hpb1 : 0 < pb1) (hpc1 : 0 < pc1)
    (hpa2 : 0 < pa2) (hpb2 : 0 < pb2) (hpc2 : 0 < pc2) (ez1 : z1 = pa1 + pb1 + 2 * pc1)
    (ez2 : z2 = pa2 + pb2 + 2 * pc2) :
    ((pa1 + pa2) * (pb1 + pb2) - (pc1 + pc2) ^ 2) / (z1 + z2) - (pa1 * pb1 - pc1 ^ 2) / z1 - (pa2 * pb2 - pc2 ^ 2) / z2 = z1 * z2 / (z1 + z2) * ((pb1 + pc1) / z1 - (pb2 + pc2) / z2) ^ 2 := by
  subst ez2 ez1
  field_simp
  ring

/-- The prefactor conc·xn·xb/(xn + conc·xb) of the squared share difference in the excess resistivity has the derivative xb with respect to conc at conc = 0. -/
theorem initial_slope_of_excess_prefactor (xn xb : ℝ) (hxn : 0 < xn) (hxb : 0 < xb) (hne : xn + 0 * xb ≠ 0) :
    deriv (fun conc ↦ conc * xn * xb / (xn + conc * xb)) 0 = xb := by
  have hder : HasDerivAt (fun conc ↦ conc * xn * xb / (xn + conc * xb)) _ 0 :=
    (((hasDerivAt_id' _).mul_const xn).mul_const xb).fun_div (((hasDerivAt_id' _).mul_const xb).const_add xn) (by positivity)
  rw [hder.deriv]
  field_simp
  ring

end ExcessResistivityOfTwoScatteringMechanisms
